import Mathlib

/-!
# Skin effect in a metal plate of finite thickness

A flat metal plate fills 0 ≤ z ≤ t and carries an alternating current K per unit width. It obeys the local Ohm law, and displacement current is neglected. The magnetic field H then satisfies d²H/dz² = γ²H, with γ = (1 + j)/δ and j² = −1, and the current density is J = −dH/dz. The symbols sg, om, mm and dd denote the conductivity σ, angular frequency ω, permeability μ₀ and skin depth δ = √(2/(ωμ₀σ)).

If the return current is shared equally between planes on both sides, then H(0) = −H(t) = K/2 and H/K = sinh(u(1/2 − s))/(2 sinh(u/2)). Here s = z/t is the fractional depth, so −d(H/K)/ds = tJ/K. The symbol u stands for γt, which is complex in the plate but is taken as a positive real number below.
-/

open Real

namespace SkinEffectInAMetalPlate

/-- For positive conductivity σ, angular frequency ω and permeability μ₀, the skin depth δ = √(2/(ωμ₀σ)) satisfies 1/(ωσδ) = μ₀δ/2. -/
theorem inv_omega_sigma_skin_depth_eq_half_mu_skin_depth (sg om mm dd : ℝ) (hsg : 0 < sg) (hom : 0 < om) (hmm : 0 < mm)
    (edd : dd = √(2 / (om * mm * sg))) :
    1 / (om * sg * dd) = mm * dd / 2 := by
  subst edd
  grind

/-- For real u > 0, minus the derivative with respect to s of sinh(u(1/2 − s))/(2 sinh(u/2)), the form of the field profile for an equally shared return current, equals (u/2) coth(u/2) at the front face s = 0. -/
theorem neg_slope_of_symmetric_return_profile_at_front_face (u : ℝ) (hu : 0 < u) :
    -deriv (fun s ↦ sinh (u * (1 / 2 - s)) / (2 * sinh (u / 2))) 0 = u / 2 * cosh (u / 2) / sinh (u / 2) := by
  have hder : HasDerivAt (fun s ↦ sinh (u * (1 / 2 - s)) / (2 * sinh (u / 2))) _ 0 :=
    (((hasDerivAt_id' _).const_sub (1 / 2)).const_mul u).sinh.div_const (2 * sinh (u / 2))
  rw [hder.deriv]
  ring

end SkinEffectInAMetalPlate
